import Mathlib

/-!
# Algebraic steps for the Lennard-Jones second virial coefficient and its first quantum correction

Particles of mass m interact through the Lennard-Jones potential u = ε·f, with well depth ε and f = 4(x⁻¹² − x⁻⁶), where x = r/σ is their distance in units of the length scale σ. Through order ħ², the second virial coefficient per particle is B = σ³(B₀* + Λ*²·B₁*), with de Boer parameter Λ* = h/(σ√(mε)).

The classical term B₀* and the quantum coefficient B₁* are series in a = 4ε/(k_B·T), T being the temperature, with summation index j (a real number in the theorems). Term j of B₀* is (π/3)(2q − j)·Γ(q)·a^((2j+1)/4)/j!, with q = (2j − 1)/4. Term j of B₁* is [4·qq·(qq + 1) − 4j·qq + j(j − 1)]·Γ(qq)·a^((6j+13)/12)/(32π·j!), where qq = (6j − 1)/12 is the argument of the gamma function. These series are taken as given; the theorems prove only algebraic identities.
-/

open Real

namespace AlgebraicStepsForTheLennardJones

/-- At every reduced distance x > 0, the reduced Lennard-Jones potential f satisfies f + 1 = (2x⁻⁶ − 1)². -/
theorem lennard_jones_shape_add_one_eq_square (x f : ℝ) (hx : 0 < x) (ef : f = 4 * (1 / x ^ 12 - 1 / x ^ 6)) :
    f + 1 = (2 * (1 / x ^ 6) - 1) ^ 2 := by
  subst ef
  ring

/-- With q = (2j − 1)/4, the factor (π/3)(2q − j) in term j of the series for the classical term B₀* equals −π/6 for every j. -/
theorem classical_series_factor_eq_neg_pi_div_six (j : ℝ) :
    π / 3 * (2 * (2 * j - 1) / 4 - j) = (-π) / 6 := by
  ring

/-- With qq = (6j − 1)/12, the factor 4·qq·(qq + 1) − 4j·qq + j(j − 1) in term j of the series for the quantum coefficient B₁* equals j − 11/36. -/
theorem quantum_series_factor_eq_index_sub_eleven_div_thirty_six (j qq : ℝ) (eqq : qq = (6 * j - 1) / 12) :
    4 * qq * (qq + 1) - 4 * j * qq + j * (j - 1) = j - 11 / 36 := by
  subst eqq
  ring

end AlgebraicStepsForTheLennardJones
